import Mathlib

/-!
# Restore time in memory refresh: slope of the ratio of slot time to hold time

A memory cell of capacitance C is restored through a constant resistance R for a time t. Its level rises exponentially from V₀ towards the bit-line voltage V₁, with τ = RC and no leakage during the refresh slot. A constant leakage current I then lowers it to the lowest readable level Vmin, where the next slot begins. Each slot also takes a fixed overhead time t₀.

In the theorems, x = t/τ is the reduced restore time, p = t₀/τ the reduced overhead, and b = (V₁−Vmin)/(V₁−V₀); all three are positive. Where the hold time is positive, the ratio of slot time t₀+t to hold time is Iτ/(C(V₁−V₀)) times F(x) = (p+x)/(b−exp(−x)). The refresh duty grows with this ratio. Derivatives are taken with respect to x at fixed b and p.
-/

open Real

namespace RestoreTimeInMemoryRefreshSlope

/-- Where b − exp(−x) is nonzero, the reduced ratio of slot time to hold time, F(x) = (p + x)/(b − exp(−x)), has derivative N(x)/(b − exp(−x))², with numerator N(x) = b − (1 + p + x)·exp(−x). -/
theorem deriv_reduced_slot_to_hold_ratio (x b p : ℝ) (hx : 0 < x) (hb : 0 < b) (hp : 0 < p) (hne : b - exp (-x) ≠ 0)
    (hne1 : (b - exp (-x)) ^ 2 ≠ 0) :
    deriv (fun x ↦ (p + x) / (b - exp (-x))) x = (b - (1 + p + x) * exp (-x)) / (b - exp (-x)) ^ 2 := by
  have hder : HasDerivAt (fun x ↦ (p + x) / (b - exp (-x))) _ x :=
    ((hasDerivAt_id' _).const_add p).fun_div ((hasDerivAt_id' _).fun_neg.exp.const_sub b) hne
  rw [hder.deriv]
  ring

/-- The numerator N(x) = b − (1 + p + x)·exp(−x) of the slope of F has derivative (p + x)·exp(−x) with respect to the reduced restore time x. -/
theorem deriv_slope_numerator (x b p : ℝ) (hx : 0 < x) (hb : 0 < b) (hp : 0 < p) :
    deriv (fun x ↦ b - (1 + p + x) * exp (-x)) x = (p + x) * exp (-x) := by
  have hder : HasDerivAt (fun x ↦ b - (1 + p + x) * exp (-x)) _ x :=
    (((hasDerivAt_id' _).const_add (1 + p)).fun_mul (hasDerivAt_id' _).fun_neg.exp).const_sub b
  rw [hder.deriv]
  ring

/-- The quotient (b − 1 + x)/(p + x), which is the reduced ratio 1/F of hold time to slot time with exp(−x) replaced by 1 − x, equals 1 + (b − 1 − p)/(p + x). -/
theorem linearized_hold_to_slot_ratio_eq_one_add_fraction (x b p : ℝ) (hx : 0 < x) (hb : 0 < b) (hp : 0 < p) :
    (b - 1 + x) / (p + x) = 1 + (b - 1 - p) / (p + x) := by
  field_simp
  ring

end RestoreTimeInMemoryRefreshSlope
